import Mathlib

/-!
# Trapped holes in a gate oxide under hole capture and electron recombination

A sheet in a gate oxide contains Nt identical, independent hole traps per unit area, each empty or filled with one hole. Empty traps capture holes with cross-section ca, and electrons recombine with trapped holes with cross-section cb. Both cross-sections are constant, and no other process changes the traps.

With holes alone and initially empty traps, ph is the areal density of trapped holes after the hole fluence x. With both carriers, y is the constant ratio of hole flux to electron flux, p0 the trapped-hole density at the start of the mixed flux, pinf the steady density, and pn the density after the electron fluence n, counted from that start. For an electron flux g1 + 2·g2·tt that grows linearly with the time tt, the electron fluence is g1·tt + g2·tt², and pt is the trapped-hole density at tt.
-/

open Real

namespace TrappedHolesInAGateOxide

/-- With holes alone, the density Nt·(1 − exp(−ca·x)) grows with the hole fluence x at a rate equal to ca times the density of empty traps. -/
theorem hole_only_filling_satisfies_capture_equation (Nt ca x ph : ℝ) (hNt : 0 < Nt) (hca : 0 < ca) (hx : 0 < x)
    (eph : ph = Nt * (1 - exp ((-ca) * x))) :
    deriv (fun x ↦ Nt * (1 - exp ((-ca) * x))) x = ca * (Nt - ph) := by
  subst eph
  have hder : HasDerivAt (fun x ↦ Nt * (1 - exp ((-ca) * x))) _ x :=
    (((hasDerivAt_id' _).const_mul (-ca)).exp.const_sub 1).const_mul Nt
  rw [hder.deriv]
  ring

/-- The derivative of the steady filled fraction of the traps with respect to the flux ratio y is ca·cb/(y·ca + cb)². -/
theorem deriv_steady_filled_fraction_wrt_flux_ratio (Nt y ca cb : ℝ) (hNt : 0 < Nt) (hy : 0 < y) (hca : 0 < ca) (hcb : 0 < cb) :
    deriv (fun y ↦ Nt * y * ca / (y * ca + cb) / Nt) y = ca * cb / (y * ca + cb) ^ 2 := by
  have hder : HasDerivAt (fun y ↦ Nt * y * ca / (y * ca + cb) / Nt) _ y :=
    ((((hasDerivAt_id' _).const_mul Nt).mul_const ca).fun_div (((hasDerivAt_id' _).mul_const ca).add_const cb) (by positivity)).div_const Nt
  rw [hder.deriv]
  field_simp
  ring

/-- Let a trap stay filled for a mean electron fluence 1/cb and empty for a mean electron fluence 1/(y·ca). The filled share of this mean cycle equals the steady filled fraction pinf/Nt. -/
theorem filled_share_of_mean_cycle_eq_steady_filled_fraction (Nt y ca cb pinf : ℝ) (hNt : 0 < Nt) (hy : 0 < y) (hca : 0 < ca) (hcb : 0 < cb)
    (epinf : pinf = Nt * y * ca / (y * ca + cb)) :
    1 / cb / (1 / cb + 1 / (y * ca)) = pinf / Nt := by
  subst epinf
  field_simp

/-- Under mixed flux, the density that approaches pinf exponentially with the electron fluence n satisfies the balance equation: its derivative with respect to n is the capture term y·ca·(Nt − pn) minus the recombination term cb·pn. -/
theorem exponential_approach_satisfies_trapped_hole_balance (Nt y ca cb n p0 pinf pn : ℝ) (hNt : 0 < Nt) (hy : 0 < y) (hca : 0 < ca) (hcb : 0 < cb)
    (hn : 0 < n) (hp0 : 0 < p0) (epinf : pinf = Nt * y * ca / (y * ca + cb))
    (epn : pn = pinf + (p0 - pinf) * exp ((-(y * ca + cb)) * n)) :
    deriv (fun n ↦ Nt * y * ca / (y * ca + cb) + (p0 - Nt * y * ca / (y * ca + cb)) * exp ((-(y * ca + cb)) * n)) n = y * ca * (Nt - pn) - cb * pn := by
  subst epn epinf
  have hder : HasDerivAt (fun n ↦ Nt * y * ca / (y * ca + cb) + (p0 - Nt * y * ca / (y * ca + cb)) * exp ((-(y * ca + cb)) * n)) _ n :=
    (((hasDerivAt_id' _).const_mul (-(y * ca + cb))).exp.const_mul (p0 - Nt * y * ca / (y * ca + cb))).const_add (Nt * y * ca / (y * ca + cb))
  rw [hder.deriv]
  field_simp
  ring

/-- At zero electron fluence, the exponential solution for mixed flux equals the initial trapped-hole density p0. -/
theorem exponential_approach_starts_at_initial_density (Nt y ca cb p0 : ℝ) (hNt : 0 < Nt) (hy : 0 < y) (hca : 0 < ca) (hcb : 0 < cb)
    (hp0 : 0 < p0) :
    Nt * y * ca / (y * ca + cb) + (p0 - Nt * y * ca / (y * ca + cb)) * exp ((-(y * ca + cb)) * 0) = p0 := by
  norm_num

/-- For an electron flux that rises linearly in time at fixed y, the exponential solution with the accumulated electron fluence inserted satisfies the balance in time. Its time derivative is the electron flux times the difference between y·ca·(Nt − pt) and cb·pt. -/
theorem trapped_hole_balance_in_time_for_linearly_rising_flux (Nt y ca cb tt p0 g1 g2 pt : ℝ) (hNt : 0 < Nt) (hy : 0 < y) (hca : 0 < ca) (hcb : 0 < cb)
    (htt : 0 < tt) (hp0 : 0 < p0) (hg1 : 0 < g1) (hg2 : 0 < g2)
    (ept : pt = Nt * y * ca / (y * ca + cb) + (p0 - Nt * y * ca / (y * ca + cb)) * exp ((-(y * ca + cb)) * (g1 * tt + g2 * tt ^ 2))) :
    deriv (fun tt ↦ Nt * y * ca / (y * ca + cb) + (p0 - Nt * y * ca / (y * ca + cb)) * exp ((-(y * ca + cb)) * (g1 * tt + g2 * tt ^ 2))) tt = (g1 + 2 * g2 * tt) * (y * ca * (Nt - pt) - cb * pt) := by
  subst ept
  have hder : HasDerivAt (fun tt ↦ Nt * y * ca / (y * ca + cb) + (p0 - Nt * y * ca / (y * ca + cb)) * exp ((-(y * ca + cb)) * (g1 * tt + g2 * tt ^ 2))) _ tt :=
    (((((hasDerivAt_id' _).const_mul g1).fun_add (((hasDerivAt_id' _).fun_pow 2).const_mul g2)).const_mul (-(y * ca + cb))).exp.const_mul (p0 - Nt * y * ca / (y * ca + cb))).const_add (Nt * y * ca / (y * ca + cb))
  rw [hder.deriv]
  field_simp
  ring

end TrappedHolesInAGateOxide
